import Mathlib

/-!
# Lorenz ratio and self-heating of a free-electron metal line

A free-electron metal line at temperature Ts has electrical resistivity ρ, electronic thermal conductivity κ = 1/W and Lorenz ratio L = κρ/Ts. The Sommerfeld value is L₀ = (π²/3)(kb/ee)², with kb Boltzmann's constant and ee the elementary charge.

Two trial deviations of the electron distribution are assumed. The first carries particle flux Ic and charge current density j = ee·Ic; the second carries heat flux Q = (π²/3)·kb·Ts·Ic. Their entropy productions per unit volume, S1 and S2, give ρ = Ts·S1/j² and W = Ts²·S2/Q².

For self-heating, a voltage Us is applied, both ends stay at Ts, and heat leaves only through the ends by electronic conduction obeying Fourier's law. With constant resistivity rh = ρ and conductivity ka = κ, the temperature rise at fraction ξ of the length is taken as Us²·ξ(1 − ξ)/(2·rh·ka). All variables in the theorems are positive.
-/

open Real

namespace LorenzRatioAndSelfHeatingOf

/-- With ρ and W expressed through the entropy productions, the quotient L₀/L = L₀·Ts·W/ρ equals (3/π²)·S2/S1. -/
theorem inverse_lorenz_ratio_from_entropy_productions (S1 S2 Ic Ts kb ee : ℝ) (hS1 : 0 < S1) (hS2 : 0 < S2) (hIc : 0 < Ic) (hTs : 0 < Ts)
    (hkb : 0 < kb) (hee : 0 < ee) :
    π ^ 2 / 3 * (kb / ee) ^ 2 * Ts * (Ts ^ 2 * S2 / (π ^ 2 / 3 * kb * Ts * Ic) ^ 2) / (Ts * S1 / (ee * Ic) ^ 2) = 3 * S2 / (π ^ 2 * S1) := by
  field_simp

/-- At the middle of the line, ξ = 1/2, the parabolic temperature rise equals Us²/(8·rh·ka). -/
theorem temperature_rise_at_midpoint (Us rh ka : ℝ) (hUs : 0 < Us) (hrh : 0 < rh) (hka : 0 < ka) :
    Us ^ 2 * (1 / 2) * (1 - 1 / 2) / (2 * rh * ka) = Us ^ 2 / (8 * rh * ka) := by
  ring

end LorenzRatioAndSelfHeatingOf
